import Mathlib

/-!
# Floating surface with secondary electron emission

A floating surface faces a plasma through a planar, steady, collisionless sheath with cold, singly charged ions, Maxwellian electrons (temperature T_e in volts) and secondary electrons emitted at rest. V is the potential relative to the sheath edge, m and M are the electron and ion masses, u₀ is the ion speed at the edge, and β = Mu₀²/(eT_e).

The first two theorems neglect the secondaries' space charge. In the first, y = −V/T_e and w = β. In the second, ions enter at the Bohm speed (β = 1), q is the mean number of secondaries per incident electron, and w = √(M/(2πm)).

The third includes that space charge: y is −V/T_e at the surface, u = √(1 + 2y/β), and β is marginal, making the charge density's slope zero at the edge. There, (2y + 1)/u² is the ion density divided by the plasma electron density.
-/

open Real

namespace FloatingSurfaceWithSecondaryElectronEmission

/-- At the sheath edge, the net charge density of ions and plasma electrons, in units of e times the electron density there, has derivative 1 − 1/w with respect to y. -/
theorem deriv_charge_density_at_sheath_edge (w : ℝ) (hw : 0 < w) (hne : √(1 + 2 * 0 / w) ≠ 0) :
    deriv (fun y ↦ 1 / √(1 + 2 * y / w) - exp (-y)) 0 = 1 - 1 / w := by
  have hder : HasDerivAt (fun y ↦ 1 / √(1 + 2 * y / w) - exp (-y)) _ 0 :=
    ((hasDerivAt_const _ 1).fun_div (((((hasDerivAt_id' _).const_mul 2).div_const w).const_add 1).sqrt (by positivity)) (by positivity)).fun_sub (hasDerivAt_id' _).fun_neg.exp
  rw [hder.deriv]
  simp
  ring

/-- The floating potential divided by T_e, −ln((1 − q)w), has derivative 1/(1 − q) with respect to the secondary yield q. -/
theorem deriv_floating_potential_wrt_yield (w q : ℝ) (hw : 0 < w) (hq : 0 < q) (hne : 1 - q ≠ 0) :
    deriv (fun q ↦ -log ((1 - q) * w)) q = 1 / (1 - q) := by
  have hder : HasDerivAt (fun q ↦ -log ((1 - q) * w)) _ q :=
    ((((hasDerivAt_id' _).const_sub 1).mul_const w).log (by positivity)).fun_neg
  rw [hder.deriv]
  field_simp

/-- The ion, plasma electron and secondary electron terms of the charge density, integrated over −V/T_e from edge to surface in units of e times the plasma electron density at the edge, add up to 2y − 1 + e^(−y) − 2y(2y + 1)/(u(u + 1)). -/
theorem integrated_charge_density_at_marginal_ion_speed (u y : ℝ) (hu : 0 < u) (hy : 0 < y) :
    (2 * y + 1) / u ^ 2 * 2 * y / (u + 1) - (1 - exp (-y)) - 2 * y * ((2 * y + 1) / u ^ 2 - 1) = 2 * y - 1 + exp (-y) - 2 * y * (2 * y + 1) / (u * (u + 1)) := by
  field_simp
  ring

end FloatingSurfaceWithSecondaryElectronEmission
